import Mathlib

/-!
# Phase exponents for the Fano X coefficient (9j symbol) and the Au 4f photoelectron yield

Two subsystems have angular momenta j1, j2, total J (bra) and jp1, jp2, total Jp (ket). Tensor operators of integer ranks k1, k2, one per subsystem, couple to rank K, component Q. Their product's reduced matrix element involves the 9j symbol with rows (j1, jp1, k1), (j2, jp2, k2), (J, Jp, K). Converting a Clebsch–Gordan coefficient ⟨aα bβ|cγ⟩ to a 3j symbol contributes a−b+γ to the exponent of −1; the Wigner–Eckart theorem contributes j−m for a bra ⟨jm|; exchanging two 3j columns or reversing projections contributes the sum of the upper entries. The projections m1, m2 are specified where used.

The last theorem concerns central-field dipole photoemission from Au 4f (l = 3), collected over all directions, with circularly polarised light adding one unit along +z. Here x is the orbital projection; Rg, Rd are radial integrals to orbital momenta 4 and 2.
-/

open Real

namespace PhaseExponentsForTheFanoX

/-- With m1, m2 the projections of j1, j2, and total projections m1 + m2 in the bra and m1 + m2 − Q in the ket, the exponents from the three Wigner–Eckart phases and the three Clebsch–Gordan coefficients add to J + 2·j1 + jp1 − jp2 + k1 − k2. This sum contains no projection. -/
theorem projections_cancel_in_uncoupling_phase (j1 j2 jp1 jp2 k1 k2 J m1 m2 Q : ℝ) :
    J - m1 - m2 + (j1 - j2 + m1 + m2) + (jp1 - jp2 + m1 + m2 - Q) + (k1 - k2 + Q) + (j1 - m1) + (j2 - m2) = J + 2 * j1 + jp1 - jp2 + k1 - k2 := by
  ring

/-- Adding to J + 2·j1 + jp1 − jp2 + k1 − k2 the exponents from the two projection reversals and three column exchanges that bring the 3j symbols into 9j form gives twice the total of the triangle sums j1 + j2 + J, j1 + jp1 + k1 and J + Jp + K. -/
theorem total_phase_exponent_eq_twice_triangle_sums (j1 j2 jp1 jp2 k1 k2 J Jp K : ℝ) :
    J + 2 * j1 + jp1 - jp2 + k1 - k2 + (j1 + j2 + J) + (J + K + Jp) + (j1 + k1 + jp1) + (j2 + k2 + jp2) + (J + K + Jp) = 2 * (j1 + j2 + J) + 2 * (j1 + jp1 + k1) + 2 * (J + Jp + K) := by
  ring

/-- For positive x, Rg and Rd, the l = 3 yield Rg²(x + 4)(x + 5)/126 + Rd²(3 − x)(2 − x)/70 equals the constant (4Rg² + 3Rd²)/21, plus x times (Rg² − Rd²)/14, plus (x² − 4) times (Rg²/126 + Rd²/70). -/
theorem f_shell_yield_splits_into_ranks_zero_one_two (x Rg Rd : ℝ) (hx : 0 < x) (hRg : 0 < Rg) (hRd : 0 < Rd) :
    Rg ^ 2 * (x + 4) * (x + 5) / 126 + Rd ^ 2 * (3 - x) * (2 - x) / 70 = (4 * Rg ^ 2 + 3 * Rd ^ 2) / 21 + x * (Rg ^ 2 - Rd ^ 2) / 14 + (x ^ 2 - 4) * (Rg ^ 2 / 126 + Rd ^ 2 / 70) := by
  ring

end PhaseExponentsForTheFanoX
